import Mathlib

/-!
# Algebraic steps in the one-loop correction to mean-field theory

An n-component field φ in its symmetric phase has energy density (r/2)φ² + (cc/2)(∇φ)² + (u/4)(φ²)² − hφ₁, with cc, u > 0 and a uniform field h. Its equation of state is h = rm + u⟨φ²φ₁⟩, where m = ⟨φ₁⟩. Write φ₁ = m + e1, where e1 is the fluctuation along h, and let e2 be the magnitude of the transverse fluctuation.

At one loop, the inverse susceptibility rho obeys rho = r + (n + 2)ukT₀L(rho), with T₀ the mean-field transition temperature. Here L(rho) is the integral of 1/(rho + cc·q²) over wave vectors of magnitude q below a cutoff. The transition lies at rho = 0.

For the Ising model on a hypercubic lattice of dimension dd, with z = 2·dd neighbours, the loop at the transition is a sum over closed walks. All theorem variables are positive reals.
-/

open Real

namespace AlgebraicStepsInTheOneLoop

/-- With φ₁ = m + e1 and η² = e1² + e2², the product φ²φ₁ expands as m³ + 3m²·e1 + m(2·e1² + η²) + η²·e1. -/
theorem cubic_term_expansion_in_fluctuations (m e1 e2 : ℝ) (hm : 0 < m) (he1 : 0 < e1) (he2 : 0 < e2) :
    ((m + e1) ^ 2 + e2 ^ 2) * (m + e1) = m ^ 3 + 3 * m ^ 2 * e1 + m * (2 * e1 ^ 2 + (e1 ^ 2 + e2 ^ 2)) + (e1 ^ 2 + e2 ^ 2) * e1 := by
  ring

/-- The loop integrand at the transition, 1/(cc·q²), minus the integrand at inverse susceptibility rho, 1/(rho + cc·q²), equals rho/[cc·q²(rho + cc·q²)]. -/
theorem critical_minus_noncritical_loop_integrand (q cc rho : ℝ) (hq : 0 < q) (hcc : 0 < cc) (hrho : 0 < rho) :
    1 / (cc * q ^ 2) - 1 / (rho + cc * q ^ 2) = rho / (cc * q ^ 2 * (rho + cc * q ^ 2)) := by
  field_simp
  ring

/-- The counts of closed four-step walks, taken as 6·dd along a single axis and 24·dd(dd − 1)/2 along two axes, add up to 3z(z − 1) with z = 2·dd. -/
theorem sum_of_closed_four_step_walk_counts (dd : ℝ) (hdd : 0 < dd) :
    6 * dd + 24 * dd * (dd - 1) / 2 = 3 * (2 * dd) * (2 * dd - 1) := by
  ring

end AlgebraicStepsInTheOneLoop
